# Less its pole at an eigenvalue, the Green's matrix of a finite Hermitian Hamiltonian tends to the reduced resolvent

Probe a finite quantum system at an energy $z$ close to one of its levels $l$. Its Green's matrix $G(z)=(z-H)^{-1}$, with $H$ the Hamiltonian, grows without bound as $z\to l$, because the states at the level contribute $P/(z-l)$, where $P$ projects onto them. The other states contribute something finite. What is it at $z=l$, where $z-H$ has no inverse?

The answer is the reduced resolvent $R=(l-H+P)^{-1}-P$, which needs the projector $P$ but no other eigenvectors. For a finite Hermitian matrix with a non-degenerate level, $R$ gives the first-order change of the state in Rayleigh–Schrödinger perturbation theory: to first order, a perturbation $V$ changes the normalised state $\psi$ by $RV\psi$, if the phase and normalisation are chosen so that the change is orthogonal to $\psi$.

## The projector and the two matrices

```lean
import Mathlib

open Matrix Filter Topology

namespace ReducedResolventLimit

noncomputable section

variable {n : Type*} [Fintype n] [DecidableEq n]
```

The type `n` labels the basis states, which are taken to be orthonormal. `Fintype n` says that there are finitely many, so continuous spectra are not covered.

```lean
/-- `P` is the orthogonal projector onto the space of solutions of `H v = l v`. -/
structure IsEigenprojector (H P : Matrix n n ℂ) (l : ℝ) : Prop where
  herm : P.IsHermitian
  idem : P * P = P
  fixed : ∀ v : n → ℂ, P *ᵥ v = v ↔ H *ᵥ v = (l : ℂ) • v
```

`Matrix n n ℂ` is the type of complex square matrices, `*ᵥ` applies a matrix to a vector, and `•` multiplies by a number. The structure collects three hypotheses on $P$: $P^\dagger=P$, $P^2=P$, and $Pv=v$ exactly when $Hv=lv$. Together they say that $P$ is the orthogonal projector onto the $l$-eigenspace, whatever its degeneracy. The projector is given, not constructed.

```lean
/-- The Green's matrix `G(z) = (z - H)⁻¹`, for `z` outside the spectrum of `H`. -/
def greenMatrix (H : Matrix n n ℂ) (z : ℂ) : Matrix n n ℂ :=
  (z • (1 : Matrix n n ℂ) - H)⁻¹
```

This is $G(z)=(z-H)^{-1}$, with the identity matrix written out. Lean assigns the inverse of a singular matrix the value zero, so the definition has its physical meaning only where $z-H$ is invertible.

```lean
/-- The reduced resolvent `R = (l - H + P)⁻¹ - P`, for `l - H + P` invertible. -/
def reducedResolvent (H P : Matrix n n ℂ) (l : ℝ) : Matrix n n ℂ :=
  ((l : ℂ) • (1 : Matrix n n ℂ) - H + P)⁻¹ - P
```

This is $R$. Energies are pure numbers here, measured in some chosen unit. The $P$ inside the inverse moves the level's own states one unit away from zero, and the subtracted $P$ removes their contribution again.

## Why $l-H+P$ is invertible

```lean
variable {H P : Matrix n n ℂ} {l : ℝ}

omit [DecidableEq n] in
/-- The Hamiltonian acts on the range of the eigenprojector as the number `l`. -/
theorem mul_proj (hP : IsEigenprojector H P l) : H * P = (l : ℂ) • P := by
  ext i j
  -- each column of `P` is fixed by `P`, hence solves the eigenvalue equation
  have hcol : P *ᵥ (fun k => P k j) = fun k => P k j := by
    funext k
    exact congrFun (congrFun hP.idem k) j
  exact congrFun ((hP.fixed _).1 hcol) i
```

The theorem states $HP=lP$. By $P^2=P$, each column $p_j$ of $P$ satisfies $Pp_j=p_j$, so `fixed` gives $Hp_j=lp_j$. In Lean, `hcol` is the first of these equations and the last line is the second.

```lean
omit [DecidableEq n] in
/-- For a Hermitian Hamiltonian the eigenprojector also satisfies `P H = l P`. -/
theorem proj_mul (hH : H.IsHermitian) (hP : IsEigenprojector H P l) :
    P * H = (l : ℂ) • P := by
  have h := congrArg Matrix.conjTranspose (mul_proj hP)
  rw [conjTranspose_mul, conjTranspose_smul, hH.eq, hP.herm.eq] at h
  simpa using h
```

Take the adjoint of $HP=lP$. Since $H$ and $P$ are Hermitian and $l$ is real, the result is $PH=lP$.

```lean
/-- For Hermitian `H` the matrix `l - H + P` is invertible. -/
theorem isUnit_shifted (hH : H.IsHermitian) (hP : IsEigenprojector H P l) :
    IsUnit ((l : ℂ) • (1 : Matrix n n ℂ) - H + P) := by
  rw [Matrix.isUnit_iff_isUnit_det, isUnit_iff_ne_zero]
  intro hdet
  obtain ⟨v, hv, h0⟩ := Matrix.exists_mulVec_eq_zero_iff.2 hdet
  have hA : P * ((l : ℂ) • (1 : Matrix n n ℂ) - H + P) = P := by
    rw [mul_add, mul_sub, mul_smul_comm, mul_one, proj_mul hH hP, hP.idem, sub_self, zero_add]
  -- a null vector has no component in the eigenspace, yet lies in it
  have hPv : P *ᵥ v = 0 := by
    rw [← hA, ← Matrix.mulVec_mulVec, h0, Matrix.mulVec_zero]
  have hHv : H *ᵥ v = (l : ℂ) • v := by
    rw [Matrix.add_mulVec, Matrix.sub_mulVec, hPv, add_zero, Matrix.smul_mulVec,
      Matrix.one_mulVec, sub_eq_zero] at h0
    exact h0.symm
  exact hv (((hP.fixed v).2 hHv).symm.trans hPv)
```

`IsUnit` means invertible. Suppose that $l-H+P$ were singular. Its determinant would vanish, and some $v\neq0$ would satisfy $(l-H+P)v=0$. Now

$$P(l-H+P)=lP-lP+P=P,$$

which is `hA`, so applying $P$ to the null equation gives $Pv=0$ (`hPv`). What remains of that equation is $Hv=lv$ (`hHv`), and `fixed` turns this into $Pv=v$. Hence $v=0$, a contradiction.

```lean
/-- The reduced resolvent vanishes on the eigenspace and inverts `l - H` on its complement:
`R P = P R = 0` and `(l - H) R = R (l - H) = 1 - P`. -/
theorem reducedResolvent_relations (hH : H.IsHermitian) (hP : IsEigenprojector H P l) :
    reducedResolvent H P l * P = 0 ∧ P * reducedResolvent H P l = 0 ∧
    ((l : ℂ) • (1 : Matrix n n ℂ) - H) * reducedResolvent H P l = 1 - P ∧
    reducedResolvent H P l * ((l : ℂ) • (1 : Matrix n n ℂ) - H) = 1 - P := by
  have hdet := (Matrix.isUnit_iff_isUnit_det _).1 (isUnit_shifted hH hP)
  have hBC := Matrix.mul_nonsing_inv _ hdet
  have hCB := Matrix.nonsing_inv_mul _ hdet
  have hAP : ((l : ℂ) • (1 : Matrix n n ℂ) - H) * P = 0 := by
    rw [sub_mul, smul_mul_assoc, one_mul, mul_proj hP, sub_self]
  have hPA : P * ((l : ℂ) • (1 : Matrix n n ℂ) - H) = 0 := by
    rw [mul_sub, mul_smul_comm, mul_one, proj_mul hH hP, sub_self]
  unfold reducedResolvent
  generalize ((l : ℂ) • (1 : Matrix n n ℂ) - H + P)⁻¹ = C at hBC hCB ⊢
  generalize (l : ℂ) • (1 : Matrix n n ℂ) - H = A at hBC hCB hAP hPA ⊢
  have hPC : P * C = P := by
    calc P * C = (P * (A + P)) * C := by rw [mul_add, hPA, zero_add, hP.idem]
      _ = P := by rw [mul_assoc, hBC, mul_one]
  have hCP : C * P = P := by
    calc C * P = C * ((A + P) * P) := by rw [add_mul, hAP, zero_add, hP.idem]
      _ = P := by rw [← mul_assoc, hCB, one_mul]
  refine ⟨by rw [sub_mul, hCP, hP.idem, sub_self], by rw [mul_sub, hPC, hP.idem, sub_self],
    ?_, ?_⟩
  · calc A * (C - P) = (A + P) * C - P * C := by
          rw [mul_sub, hAP, sub_zero, add_mul, add_sub_cancel_right]
      _ = 1 - P := by rw [hBC, hPC]
  · calc (C - P) * A = C * (A + P) - C * P := by
          rw [sub_mul, hPA, sub_zero, mul_add, add_sub_cancel_right]
      _ = 1 - P := by rw [hCB, hCP]
```

The symbol `∧` means "and", so there are four statements: $RP=0$, $PR=0$, $(l-H)R=1-P$ and $R(l-H)=1-P$. Thus $R$ vanishes on the eigenspace and inverts $l-H$ on its orthogonal complement.

Write $A=l-H$ and $C=(A+P)^{-1}$, the names that `generalize` introduces. The previous results give $AP=PA=0$, so $P(A+P)=P$. Multiplying by $C$ from the right gives $PC=P$, and the mirror-image argument gives $CP=P$. With $R=C-P$,

$$RP=CP-P^2=0,\qquad PR=PC-P^2=0,$$
$$AR=AC=(A+P)C-PC=1-P,$$
$$RA=CA=C(A+P)-CP=1-P.$$

## The limit at the level

```lean
/-- Where `z - H + P` is invertible and `z` is neither `l` nor `l - 1`, the Green's matrix is
`(z - H + P)⁻¹ + (1/(z - l) - 1/(z - l + 1)) P`. -/
theorem greenMatrix_eq (hH : H.IsHermitian) (hP : IsEigenprojector H P l) {z : ℂ}
    (hz : z - l ≠ 0) (hw : z - l + 1 ≠ 0)
    (hB : (z • (1 : Matrix n n ℂ) - H + P).det ≠ 0) :
    greenMatrix H z = (z • (1 : Matrix n n ℂ) - H + P)⁻¹
      + ((z - l)⁻¹ - (z - l + 1)⁻¹) • P := by
  have hBC := Matrix.mul_nonsing_inv _ (isUnit_iff_ne_zero.2 hB)
  have hPB : P * (z • (1 : Matrix n n ℂ) - H + P) = (z - l + 1) • P := by
    rw [mul_add, mul_sub, mul_smul_comm, mul_one, proj_mul hH hP, hP.idem]
    module
  have hAP : (z • (1 : Matrix n n ℂ) - H) * P = (z - l) • P := by
    rw [sub_mul, smul_mul_assoc, one_mul, mul_proj hP, sub_smul]
  unfold greenMatrix
  apply Matrix.inv_eq_right_inv
  generalize (z • (1 : Matrix n n ℂ) - H + P)⁻¹ = C at hBC ⊢
  have h : (z - l + 1) • (P * C) = P := by
    rw [← smul_mul_assoc, ← hPB, mul_assoc, hBC, mul_one]
  have hPC : P * C = (z - l + 1)⁻¹ • P := by
    calc P * C = (z - l + 1)⁻¹ • ((z - l + 1) • (P * C)) := by
          rw [smul_smul, inv_mul_cancel₀ hw, one_smul]
      _ = _ := by rw [h]
  have hAC : (z • (1 : Matrix n n ℂ) - H) * C = 1 - (z - l + 1)⁻¹ • P := by
    calc (z • (1 : Matrix n n ℂ) - H) * C
        = (z • (1 : Matrix n n ℂ) - H + P) * C - P * C := by
          rw [add_mul, add_sub_cancel_right]
      _ = _ := by rw [hBC, hPC]
  have hs : ((z - l)⁻¹ - (z - l + 1)⁻¹) * (z - l) = (z - l + 1)⁻¹ := by
    rw [sub_mul, inv_mul_cancel₀ hz]
    linear_combination -(inv_mul_cancel₀ hw)
  rw [mul_add, hAC, mul_smul_comm, hAP, smul_smul, hs, sub_add_cancel]
```

Put $d=z-l$ and $B=z-H+P$. For $d\neq0$, $d\neq-1$ and $\det B\neq0$, the claim is

$$G(z)=B^{-1}+\Big(\frac1d-\frac1{d+1}\Big)P.$$

From $PB=(d+1)P$ follows $PB^{-1}=P/(d+1)$, and therefore

$$(z-H)B^{-1}=(B-P)B^{-1}=1-\frac{P}{d+1}.$$

Also $(z-H)P=dP$. Multiplying the claimed inverse by $z-H$ gives

$$1-\frac{P}{d+1}+\Big(1-\frac{d}{d+1}\Big)P=1.$$

A right inverse of a square matrix is its inverse, which is the step `Matrix.inv_eq_right_inv`. The names `hPC`, `hAC` and `hs` mark the three calculations.

```lean
/-- With its pole at `l` removed, the Green's matrix tends to the reduced resolvent:
`G(z) - P/(z - l) → R` as `z → l`, `z ≠ l`. -/
theorem tendsto_greenMatrix_sub_pole (hH : H.IsHermitian) (hP : IsEigenprojector H P l) :
    Tendsto (fun z : ℂ => greenMatrix H z - (z - l)⁻¹ • P) (𝓝[≠] (l : ℂ))
      (𝓝 (reducedResolvent H P l)) := by
  have hdet := ((Matrix.isUnit_iff_isUnit_det _).1 (isUnit_shifted hH hP)).ne_zero
  have hM : Continuous (fun z : ℂ => z • (1 : Matrix n n ℂ) - H + P) := by fun_prop
  have hinv : ContinuousAt (fun z : ℂ => (z • (1 : Matrix n n ℂ) - H + P)⁻¹) (l : ℂ) := by
    simp only [Matrix.inv_def, Ring.inverse_eq_inv']
    exact (hM.matrix_det.continuousAt.inv₀ hdet).smul hM.matrix_adjugate.continuousAt
  have hc : ContinuousAt (fun z : ℂ => z - (l : ℂ) + 1) (l : ℂ) := by fun_prop
  have hne : (l : ℂ) - (l : ℂ) + 1 ≠ 0 := by simp
  have hs : ContinuousAt (fun z : ℂ => (z - l + 1)⁻¹ • P) (l : ℂ) :=
    (hc.inv₀ hne).smul continuousAt_const
  have hlim : Tendsto (fun z : ℂ => (z • (1 : Matrix n n ℂ) - H + P)⁻¹ - (z - l + 1)⁻¹ • P)
      (𝓝 (l : ℂ)) (𝓝 (reducedResolvent H P l)) := by
    have hR : reducedResolvent H P l = ((l : ℂ) • (1 : Matrix n n ℂ) - H + P)⁻¹
        - ((l : ℂ) - l + 1)⁻¹ • P := by
      simp only [reducedResolvent, sub_self, zero_add, inv_one, one_smul]
    rw [hR]
    exact hinv.sub hs
  have hd := hM.matrix_det.continuousAt.eventually_ne hdet
  have hw : ∀ᶠ z : ℂ in 𝓝 (l : ℂ), z - l + 1 ≠ 0 := hc.eventually_ne hne
  -- near `l` the two expressions agree
  refine (hlim.mono_left nhdsWithin_le_nhds).congr' ?_
  filter_upwards [self_mem_nhdsWithin, hd.filter_mono nhdsWithin_le_nhds,
    hw.filter_mono nhdsWithin_le_nhds] with z hz hdz hwz
  rw [greenMatrix_eq hH hP (sub_ne_zero.2 hz) hwz hdz]
  module
```

`Tendsto f (𝓝[≠] l) (𝓝 R)` reads "$f(z)\to R$ as $z\to l$ with $z\neq l$". Here $z$ may approach from any direction in the complex plane. Subtracting $P/d$ from the previous formula leaves

$$G(z)-\frac{P}{d}=B^{-1}-\frac{P}{d+1}.$$

Nothing on the right is singular at $d=0$. The inverse is the adjugate divided by the determinant, hence continuous where the determinant is non-zero, and at $z=l$ it is non-zero by `isUnit_shifted`. The limit is $(l-H+P)^{-1}-P=R$. The `filter_upwards` step collects the conditions under which the formula holds near $l$.

Two extreme cases are instructive. If $l$ is not an eigenvalue, then $P=0$ and $R=G(l)$, and the theorem says that $G$ is continuous there. If $H=l\cdot 1$, then $P=1$ and $R=0$: the pole term is all of $G$.

```lean
/-- The residue of the Green's matrix at `l` is the eigenprojector: `(z - l) G(z) → P`. -/
theorem tendsto_residue (hH : H.IsHermitian) (hP : IsEigenprojector H P l) :
    Tendsto (fun z : ℂ => (z - l) • greenMatrix H z) (𝓝[≠] (l : ℂ)) (𝓝 P) := by
  have h1 : Tendsto (fun z : ℂ => z - l) (𝓝[≠] (l : ℂ)) (𝓝 ((l : ℂ) - l)) :=
    (by fun_prop : Continuous fun z : ℂ => z - (l : ℂ)).continuousAt.tendsto.mono_left
      nhdsWithin_le_nhds
  rw [sub_self] at h1
  have h2 := (h1.smul (tendsto_greenMatrix_sub_pole hH hP)).add_const P
  rw [zero_smul, zero_add] at h2
  refine h2.congr' ?_
  filter_upwards [self_mem_nhdsWithin] with z hz
  rw [smul_sub, smul_smul, mul_inv_cancel₀ (sub_ne_zero.2 hz), one_smul, sub_add_cancel]
```

Write $dG=d\,(G-P/d)+P$. The bracket tends to $R$ and its prefactor to zero, so $dG\to P$.

## Corrections away from the level

```lean
/-- Laurent expansion to any order `N` with exact remainder, for `z ≠ l` and `z - H` invertible: the
regular part `S = G(z) - P/(z - l)` equals `∑_{k<N} (l - z)^k R^(k+1) + (l - z)^N R^N S`. -/
theorem laurent_expansion (hH : H.IsHermitian) (hP : IsEigenprojector H P l) {z : ℂ}
    (hz : z - l ≠ 0) (hA : IsUnit (z • (1 : Matrix n n ℂ) - H)) (N : ℕ) :
    greenMatrix H z - (z - l)⁻¹ • P =
      ∑ k ∈ Finset.range N, (-(z - l)) ^ k • reducedResolvent H P l ^ (k + 1)
      + (-(z - l)) ^ N •
        (reducedResolvent H P l ^ N * (greenMatrix H z - (z - l)⁻¹ • P)) := by
  obtain ⟨hRP, -, -, hRl⟩ := reducedResolvent_relations hH hP
  have hAG : (z • (1 : Matrix n n ℂ) - H) * greenMatrix H z = 1 :=
    Matrix.mul_nonsing_inv _ ((Matrix.isUnit_iff_isUnit_det _).1 hA)
  have hPA : P * (z • (1 : Matrix n n ℂ) - H) = (z - l) • P := by
    rw [mul_sub, mul_smul_comm, mul_one, proj_mul hH hP, sub_smul]
  have h : (z - l) • (P * greenMatrix H z) = P := by
    rw [← smul_mul_assoc, ← hPA, mul_assoc, hAG, mul_one]
  have hPG : P * greenMatrix H z = (z - l)⁻¹ • P := by
    calc P * greenMatrix H z = (z - l)⁻¹ • ((z - l) • (P * greenMatrix H z)) := by
          rw [smul_smul, inv_mul_cancel₀ hz, one_smul]
      _ = _ := by rw [h]
  generalize reducedResolvent H P l = R at hRP hRl ⊢
  have hRA : R * (z • (1 : Matrix n n ℂ) - H) = 1 - P + (z - l) • R := by
    rw [← hRl]
    simp only [mul_sub, mul_smul_comm, mul_one]
    module
  have hRG : R = greenMatrix H z - (z - l)⁻¹ • P + (z - l) • (R * greenMatrix H z) := by
    calc R = R * (z • (1 : Matrix n n ℂ) - H) * greenMatrix H z := by
          rw [mul_assoc, hAG, mul_one]
      _ = _ := by rw [hRA, add_mul, sub_mul, one_mul, hPG, smul_mul_assoc]
  -- the Dyson-type equation for the regular part, which is then iterated
  have hstep : greenMatrix H z - (z - l)⁻¹ • P
      = R + (-(z - l)) • (R * (greenMatrix H z - (z - l)⁻¹ • P)) := by
    rw [mul_sub, mul_smul_comm, hRP, smul_zero, sub_zero]
    linear_combination (norm := module) (-1 : ℂ) • hRG
  generalize greenMatrix H z - (z - l)⁻¹ • P = S at hstep ⊢
  induction N with
  | zero => simp
  | succ N ih =>
    have e : R ^ N * S = R ^ (N + 1) + (-(z - l)) • (R ^ (N + 1) * S) := by
      conv_lhs => rw [hstep]
      rw [mul_add, mul_smul_comm, ← mul_assoc, ← pow_succ]
    refine ih.trans ?_
    rw [Finset.sum_range_succ, e, smul_add, smul_smul, ← pow_succ, add_assoc]
```

Now let $z\neq l$ be any point where $z-H$ is invertible, and write $S=G-P/d$. The theorem states, for every $N=0,1,2,\dots$,

$$S=\sum_{k=0}^{N-1}(-d)^kR^{k+1}+(-d)^NR^NS.$$

This is an exact identity at each finite $N$, not a claim about an infinite series. Multiplying $P(z-H)=dP$ by $G$ from the right gives $PG=P/d$. Next,

$$R(z-H)=R(l-H)+dR=1-P+dR,$$

and multiplying by $G$ from the right gives $R=S+dRG$. Because $RP=0$, $RG=RS$, so

$$S=R-dRS.$$

This is `hstep`. It has the form of a Dyson equation, with $R$ as the unperturbed Green's matrix and $-d$ as the self-energy. The induction starts from $S=S$ at $N=0$ and inserts `hstep` into the remainder each time $N$ grows by one.

## Two coupled levels

```lean
/-- The two-level Hamiltonian with zero diagonal and unit coupling is Hermitian, and the matrix with
all entries `1/2` is its eigenprojector for `l = 1`. -/
theorem isEigenprojector_witness :
    (!![0, 1; 1, 0] : Matrix (Fin 2) (Fin 2) ℂ).IsHermitian ∧
    IsEigenprojector (!![0, 1; 1, 0] : Matrix (Fin 2) (Fin 2) ℂ)
      !![1 / 2, 1 / 2; 1 / 2, 1 / 2] 1 := by
  refine ⟨Matrix.IsHermitian.ext ?_, Matrix.IsHermitian.ext ?_, ?_, ?_⟩
  · intro i j
    fin_cases i <;> fin_cases j <;> simp
  · intro i j
    fin_cases i <;> fin_cases j <;> simp
  · ext i j
    fin_cases i <;> fin_cases j <;> norm_num [Matrix.mul_apply, Fin.sum_univ_two]
  · intro v
    constructor
    · intro h
      have h0 := congrFun h 0
      have h1 := congrFun h 1
      simp [Matrix.mulVec, dotProduct, Fin.sum_univ_two] at h0 h1
      ext i
      fin_cases i <;> simp [Matrix.mulVec, dotProduct, Fin.sum_univ_two]
      · linear_combination 2 * h0
      · linear_combination 2 * h1
    · intro h
      have h0 := congrFun h 0
      simp [Matrix.mulVec, dotProduct, Fin.sum_univ_two] at h0
      ext i
      fin_cases i <;> simp [Matrix.mulVec, dotProduct, Fin.sum_univ_two]
      · linear_combination h0 / 2
      · linear_combination -h0 / 2

end

end ReducedResolventLimit
```

Two basis states, both of energy $0$, acquire the levels $\pm1$ when they are coupled with strength $1$. For $l=1$ the normalised eigenvector is $(1,1)/\sqrt2$, so every entry of $P$ is $1/2$. Lean checks the matrix conditions entry by entry. For `fixed`, both $Pv=v$ and $Hv=v$ reduce to $v_0=v_1$.

The reduced resolvent can be worked out directly:

$$l-H+P=\begin{pmatrix}3/2&-1/2\\-1/2&3/2\end{pmatrix},\qquad
(l-H+P)^{-1}=\begin{pmatrix}3/4&1/4\\1/4&3/4\end{pmatrix},$$

$$R=\begin{pmatrix}1/4&-1/4\\-1/4&1/4\end{pmatrix}=\frac12(1-P).$$

The factor $1/2$ is $1/(l-E)$ for the other level, $E=-1$. Away from both levels, $G(z)-P/(z-1)=(1-P)/(z+1)$, which tends to this $R$ as $z\to1$.

```lean
#print axioms ReducedResolventLimit.tendsto_greenMatrix_sub_pole
#print axioms ReducedResolventLimit.tendsto_residue
#print axioms ReducedResolventLimit.laurent_expansion
```

```
'ReducedResolventLimit.tendsto_greenMatrix_sub_pole' depends on axioms: [propext, Classical.choice, Quot.sound]
'ReducedResolventLimit.tendsto_residue' depends on axioms: [propext, Classical.choice, Quot.sound]
'ReducedResolventLimit.laurent_expansion' depends on axioms: [propext, Classical.choice, Quot.sound]
```
